import Mathlib

/-!
# Electron spin and nuclear axis tilt behind forbidden hyperfine lines

An electron spin S is coupled to a nuclear spin by an isotropic hyperfine interaction. The magnetic field lies along z, and the axis of an axial zero-field splitting D lies in the zx plane at an angle θ to the field. The electronic Zeeman energy G is much larger than D and the hyperfine coupling, and the nuclear Zeeman and quadrupole terms are set to zero. To first order in D/G, the electron spin acquires a mean transverse component ⟨S_x⟩, which tilts the nuclear quantisation axis from z towards x by the angle ⟨S_x⟩/M.

In the theorems, M is the projection of the electron spin on the field, here taken positive, and s stands for S(S+1).
-/

open Real

namespace ElectronSpinAndNuclearAxisTilt

/-- In units of D sin 2θ / G, the first-order contributions of the levels M − 1 and M + 1 to ⟨S_x⟩ in the level M add up to (3M² − S(S+1))/2. -/
theorem transverse_spin_from_adjacent_levels (M s : ℝ) (hM : 0 < M) (hs : 0 < s) :
    ((2 * M - 1) * (s - M * (M - 1)) - (2 * M + 1) * (s - M * (M + 1))) / 4 = (3 * M ^ 2 - s) / 2 := by
  ring

/-- In units of D sin 2θ / (2G), the tilt of the nuclear axis in the level M minus that in the level M − 1 equals 3[1 + S(S+1)/(3M(M − 1))], for M other than 1. -/
theorem nuclear_axis_tilt_difference (M s : ℝ) (hM : 0 < M) (hs : 0 < s) (hne : M - 1 ≠ 0) (hne1 : 3 * M * (M - 1) ≠ 0) :
    3 * M - s / M - (3 * (M - 1) - s / (M - 1)) = 3 * (1 + s / (3 * M * (M - 1))) := by
  field_simp
  ring

end ElectronSpinAndNuclearAxisTilt
